import Mathlib

/-!
# Phonon absorption by an electron in a metal

A free electron in a metal absorbs a phonon of wavenumber q, which adds the phonon's wavevector to its own. Such collisions limit the electronic thermal conductivity in the Bloch model. The electron has mass m and, before the absorption, wavenumber k. C is the cosine of the angle between its initial wavevector and that of the phonon. The electron's initial energy, measured from the chemical potential and divided by k_BT, is y. The phonon energy divided by k_BT is z, so y becomes y + z.

For thermal conduction, the wavevector is weighted with this reduced energy. In the squared change of the weighted wavevector, the electron's wavenumber is set to the Fermi wavenumber both before and after the absorption, and k stands for this value. The scalar product of the two wavevectors is then k² − q²/2.
-/

open Real

namespace PhononAbsorptionByAnElectronIn

/-- The squared change of the energy-weighted wavevector, written out with the scalar product k² − q²/2, equals k²z² + y(y + z)q². -/
theorem sq_change_of_energy_weighted_wavevector (z k q y : ℝ) (hz : 0 < z) (hk : 0 < k) (hq : 0 < q) (hy : 0 < y) :
    y ^ 2 * k ^ 2 + (y + z) ^ 2 * k ^ 2 - 2 * y * (y + z) * (k ^ 2 - q ^ 2 / 2) = k ^ 2 * z ^ 2 + y * (y + z) * q ^ 2 := by
  ring

/-- The electron's kinetic energy gain divided by ħ², (2kqC + q²)/(2m), has the derivative kq/m with respect to the cosine C. -/
theorem deriv_electron_energy_gain_wrt_cos_angle (k q m C : ℝ) (hk : 0 < k) (hq : 0 < q) (hm : 0 < m) (hC : 0 < C) :
    deriv (fun C ↦ (2 * k * q * C + q ^ 2) / (2 * m)) C = k * q / m := by
  have hder : HasDerivAt (fun C ↦ (2 * k * q * C + q ^ 2) / (2 * m)) _ C :=
    (((hasDerivAt_id' _).const_mul (2 * k * q)).add_const (q ^ 2)).div_const (2 * m)
  rw [hder.deriv]
  ring

end PhononAbsorptionByAnElectronIn
